import Mathlib

/-!
# Capacitance and Attraction of a Parallel-Plate Actuator with a Dielectric Layer

A rigid conducting plate of area a is pulled by a voltage v towards a fixed conductor covered by a dielectric layer of thickness td and relative permittivity er. The plate stays parallel to the fixed conductor, and y is its displacement towards it. The air gap is g0 at zero voltage and g0 − y after the displacement. The vacuum permittivity is ep. L stands for the effective gap at zero displacement, g0 + td/er.

The conductors are ideal, the field is uniform within the air and within the layer separately, and there is no trapped charge or contact potential. Air gap and layer act as two capacitors in series. The attraction at fixed voltage is taken as v²/2 times the derivative of the capacitance with respect to y.
-/

open Real

namespace CapacitanceAndAttractionOfAParallel

/-- The series capacitance of the air gap and the dielectric layer equals that of a single air gap of length g0 + td/er − y with the same plate area. -/
theorem series_capacitance_of_air_gap_and_layer (ep a y td er g0 : ℝ) (hep : 0 < ep) (ha : 0 < a) (hy : 0 < y) (htd : 0 < td)
    (her : 0 < er) (hg0 : 0 < g0) (hne : (g0 - y) / (ep * a) + td / (ep * er * a) ≠ 0)
    (hne1 : g0 + td / er - y ≠ 0) :
    1 / ((g0 - y) / (ep * a) + td / (ep * er * a)) = ep * a / (g0 + td / er - y) := by
  field_simp
  ring

/-- For the capacitance ep·a/(L − y), half the squared voltage times the derivative with respect to y is ep·a·v²/(2(L − y)²). -/
theorem attraction_from_capacitance_derivative (ep a v L y : ℝ) (hep : 0 < ep) (ha : 0 < a) (hv : 0 < v) (hL : 0 < L) (hy : 0 < y)
    (hne : L - y ≠ 0) (hne1 : 2 * (L - y) ^ 2 ≠ 0) :
    v ^ 2 / 2 * deriv (fun y ↦ ep * a / (L - y)) y = ep * a * v ^ 2 / (2 * (L - y) ^ 2) := by
  have hder : HasDerivAt (fun y ↦ ep * a / (L - y)) _ y :=
    (hasDerivAt_const _ (ep * a)).fun_div ((hasDerivAt_id' _).const_sub L) hne
  rw [hder.deriv]
  field_simp
  ring

end CapacitanceAndAttractionOfAParallel
